import Mathlib

/-!
# Tilted moments in a magnetoelectric ferrimagnet

A model polar ferrimagnet at zero temperature has two unequal, antiparallel sublattice moments of fixed length. Their common axis, the unit vector L, lies in the yz plane and points along +z without fields. Per crystal cell, the anisotropy energy is kk·L_y², the z component of the electric dipole is pp·L_y·L_z, and bb is μ₀ times the net magnetic moment. The electric field e1 points along z and the magnetic field H, written f1, along y. The angle tq is the tilt of L from z towards y, to first order in the fields, and uq is the cell energy to second order in tilt and fields together. With the electric field alone, written x, the tilt is arctan(pp·x/kk)/2 without the small-field approximation.
-/

open Real

namespace TiltedMomentsInAMagnetoelectricFerrimagnet

/-- At the tilt angle (pp·e1 + bb·f1)/(2·kk), the second-order cell energy equals −(pp·e1 + bb·f1)²/(4·kk). -/
theorem cell_energy_at_first_order_tilt (kk pp bb e1 f1 tq uq : ℝ) (hkk : 0 < kk) (hpp : 0 < pp) (hbb : 0 < bb)
    (etq : tq = (pp * e1 + bb * f1) / (2 * kk))
    (euq : uq = kk * tq ^ 2 - pp * tq * e1 - bb * tq * f1) :
    uq = (-(pp * e1 + bb * f1) ^ 2) / (4 * kk) := by
  subst euq etq
  field_simp
  ring

/-- The y component of μ₀ times the cell's magnetic moment, as a function of the electric field along z alone, has the slope pp·bb/(2·kk) at zero field. -/
theorem electric_field_slope_of_mu0_times_moment_at_zero_field (kk pp bb : ℝ) (hkk : 0 < kk) (hpp : 0 < pp) (hbb : 0 < bb) :
    deriv (fun x ↦ bb * sin (arctan (pp * x / kk) / 2)) 0 = pp * bb / (2 * kk) := by
  have hder : HasDerivAt (fun x ↦ bb * sin (arctan (pp * x / kk) / 2)) _ 0 :=
    ((((hasDerivAt_id' _).const_mul pp).div_const kk).arctan.div_const 2).sin.const_mul bb
  rw [hder.deriv]
  simp
  ring

end TiltedMomentsInAMagnetoelectricFerrimagnet
